import Mathlib

/-!
# Fowler–Nordheim tunnelling and the saturated threshold shift of a floating-gate cell

A floating gate lies between a grounded channel and a control gate at constant positive voltage. Charge-free dielectrics separate it from both: the tunnel oxide, of thickness y, on the channel side and the interpoly dielectric, of thickness z, on the control-gate side. Both main capacitors are parallel plates of equal area, and both dielectrics obey the same Fowler–Nordheim law. In this law E is the magnitude of the field, B is the positive constant in the exponent −B/E, and the current density is divided by its constant prefactor.

The permittivity of the interpoly dielectric divided by that of the tunnel oxide is w. The parasitic capacitance from the floating gate to grounded nodes, divided by the capacitance from the floating gate to the channel, is p. The threshold shift is measured at the control gate, relative to the cell with an uncharged floating gate. At saturation the fields in both dielectrics are equal.
-/

open Real

namespace FowlerNordheimTunnellingAndTheSaturated

/-- The derivative of the Fowler–Nordheim current density E² exp(−B/E), taken without its constant prefactor, with respect to the field E is (2E + B) exp(−B/E). -/
theorem deriv_fowler_nordheim_current_density (E B : ℝ) (hE : 0 < E) (hB : 0 < B) :
    deriv (fun E ↦ E ^ 2 * exp ((-B) / E)) E = (2 * E + B) * exp ((-B) / E) := by
  have hder : HasDerivAt (fun E ↦ E ^ 2 * exp ((-B) / E)) _ E :=
    ((hasDerivAt_id' _).fun_pow 2).fun_mul ((hasDerivAt_const _ (-B)).fun_div (hasDerivAt_id' _) (by positivity)).exp
  rw [hder.deriv]
  field_simp
  ring

/-- One minus the stationary potential fraction y/(y + z) times the inverse coupling ratio 1 + (1 + p)z/(wy) equals z/(y + z) times 1 − (1 + p)/w. Both sides are the saturated threshold shift divided by the control-gate voltage. -/
theorem saturated_threshold_shift_in_terms_of_permittivity_ratio (w y z p : ℝ) (hw : 0 < w) (hy : 0 < y) (hz : 0 < z) (hp : 0 < p) :
    1 - y / (y + z) * (1 + (1 + p) * z / (w * y)) = z / (y + z) * (1 - (1 + p) / w) := by
  field_simp
  ring

end FowlerNordheimTunnellingAndTheSaturated
